import Mathlib

/-!
# Leaching from a resist into water: the well-mixed model and its diffusion corrections

A resist holding an extractable amount n0 per area of one species meets clean, unexchanged water filling 0 < z < L, with an impermeable boundary at z = L. The reservoir is not refilled; k is the release rate constant, v the recapture velocity, Dd the diffusion coefficient in water, all constant. The amount M leached per area by time t obeys dM/dt = k(n0 − M) − v·c₀, with c₀ the concentration at z = 0. Mm is M for well-mixed water (c₀ = M/L); Ml is its long-contact approximation for still water (c₀ ≈ M/L + [L/(3Dd)]·dM/dt). J is the flux into the water, and y = vL/(3Dd). With Laplace variable s, q = √(s/Dd), u = 1/√s and a = v/√Dd; for short contact in still water, the transform of M is approximately k·n0/[s²(1 + au + ku²)].
-/

open Real

namespace LeachingFromAResistIntoWater

/-- The well-mixed amount Mm = (n0·k/b)(1 − exp(−bt)), with b = k + v/L, satisfies the release and recapture balance dMm/dt = k(n0 − Mm) − v·Mm/L. -/
theorem well_mixed_amount_solves_rate_equation (t k v L n0 Mm : ℝ) (ht : 0 < t) (hk : 0 < k) (hv : 0 < v) (hL : 0 < L) (hn0 : 0 < n0)
    (eMm : Mm = n0 * k * (1 - exp ((-(k + v / L)) * t)) / (k + v / L)) :
    deriv (fun t ↦ n0 * k * (1 - exp ((-(k + v / L)) * t)) / (k + v / L)) t = k * (n0 - Mm) - v * Mm / L := by
  subst eMm
  have hder : HasDerivAt (fun t ↦ n0 * k * (1 - exp ((-(k + v / L)) * t)) / (k + v / L)) _ t :=
    ((((hasDerivAt_id' _).const_mul (-(k + v / L))).exp.const_sub 1).const_mul (n0 * k)).div_const (k + v / L)
  rw [hder.deriv]
  field_simp
  ring

/-- The Laplace-space concentration profile cosh(q(L − z)) has zero derivative with respect to z at the impermeable boundary z = L. -/
theorem cosh_profile_has_zero_gradient_at_wall (q L : ℝ) (hq : 0 < q) (hL : 0 < L) :
    deriv (fun z ↦ cosh (q * (L - z))) L = 0 := by
  have hder : HasDerivAt (fun z ↦ cosh (q * (L - z))) _ L :=
    (((hasDerivAt_id' _).const_sub L).const_mul q).cosh
  rw [hder.deriv]
  norm_num

/-- For the parabolic concentration profile c = J(L − z)²/(2·Dd·L), the diffusive flux −Dd·dc/dz at the resist surface z = 0 equals J. -/
theorem parabolic_profile_carries_surface_flux (L Dd J : ℝ) (hL : 0 < L) (hDd : 0 < Dd) (hJ : 0 < J) :
    (-Dd) * deriv (fun z ↦ J * (L - z) ^ 2 / (2 * Dd * L)) 0 = J := by
  have hder : HasDerivAt (fun z ↦ J * (L - z) ^ 2 / (2 * Dd * L)) _ 0 :=
    ((((hasDerivAt_id' _).const_sub L).fun_pow 2).const_mul J).div_const (2 * Dd * L)
  rw [hder.deriv]
  field_simp
  ring

/-- The long-contact amount Ml = (n0·k/b)(1 − exp(−bt/(1 + vL/(3Dd)))), with b = k + v/L, satisfies the release and recapture balance with the surface concentration taken as Ml/L + [L/(3Dd)]·dMl/dt. -/
theorem long_contact_amount_solves_corrected_rate_equation (t k v L Dd n0 Ml : ℝ) (ht : 0 < t) (hk : 0 < k) (hv : 0 < v) (hL : 0 < L) (hDd : 0 < Dd)
    (hn0 : 0 < n0)
    (eMl : Ml = n0 * k * (1 - exp ((-(k + v / L)) * t / (1 + v * L / (3 * Dd)))) / (k + v / L)) :
    deriv (fun t ↦ n0 * k * (1 - exp ((-(k + v / L)) * t / (1 + v * L / (3 * Dd)))) / (k + v / L)) t = k * (n0 - Ml) - v * (Ml / L + L / (3 * Dd) * deriv (fun t ↦ n0 * k * (1 - exp ((-(k + v / L)) * t / (1 + v * L / (3 * Dd)))) / (k + v / L)) t) := by
  subst eMl
  have hder : HasDerivAt (fun t ↦ n0 * k * (1 - exp ((-(k + v / L)) * t / (1 + v * L / (3 * Dd)))) / (k + v / L)) _ t :=
    (((((hasDerivAt_id' _).const_mul (-(k + v / L))).div_const (1 + v * L / (3 * Dd))).exp.const_sub 1).const_mul (n0 * k)).div_const (k + v / L)
  rw [hder.deriv]
  field_simp
  ring

/-- The factor 1/(1 + au + ku²) in the short-contact transform of the leached amount has derivative −a with respect to u at u = 0. -/
theorem short_contact_factor_has_slope_neg_a (a k : ℝ) (ha : 0 < a) (hk : 0 < k) (hne : 1 + a * 0 + k * 0 ^ 2 ≠ 0) :
    deriv (fun u ↦ 1 / (1 + a * u + k * u ^ 2)) 0 = -a := by
  have hder : HasDerivAt (fun u ↦ 1 / (1 + a * u + k * u ^ 2)) _ 0 :=
    (hasDerivAt_const _ 1).fun_div ((((hasDerivAt_id' _).const_mul a).const_add 1).fun_add (((hasDerivAt_id' _).fun_pow 2).const_mul k)) (by positivity)
  rw [hder.deriv]
  ring

/-- The apparent release constant k/(1 + y) lies below the true constant k by the fraction y/(1 + y). -/
theorem relative_error_of_apparent_release_constant (y k : ℝ) (hy : 0 < y) (hk : 0 < k) :
    1 - k / (1 + y) / k = y / (1 + y) := by
  field_simp
  ring

/-- For y > 0, the relative error y/(1 + y) of the apparent release constant has derivative 1/(1 + y)² with respect to y. -/
theorem derivative_of_release_constant_error (y : ℝ) (hy : 0 < y) :
    deriv (fun y ↦ y / (1 + y)) y = 1 / (1 + y) ^ 2 := by
  have hder : HasDerivAt (fun y ↦ y / (1 + y)) _ y :=
    (hasDerivAt_id' _).fun_div ((hasDerivAt_id' _).const_add 1) (by positivity)
  rw [hder.deriv]
  ring

end LeachingFromAResistIntoWater
